import Mathlib

/-!
# Strain relaxation by gliding threading arms and their blocking at misfit lines

A strained film of fixed thickness relaxes by the glide of threading arms, shared equally between two perpendicular directions. Each arm trails a misfit line, and there are no such lines at time t = 0. As is the initial excess strain, and Ns is the initial number of mobile arms per unit area. Bs is the component of the Burgers vector that lies in the interface, normal to the misfit line. The arm speed is Ms times the excess strain still present. The number of mobile arms is either constant or reduced by blocking: each crossing of a misfit line then stops an arm permanently with probability Qs. The relieved strain, in each in-plane direction, is w as a fraction of As.
-/

open Real

namespace StrainRelaxationByGlidingThreadingArms

/-- For a constant number of mobile arms, the relieved strain As·(1 − exp(−t·Ns·Ms·Bs/2)) satisfies the rate equation of relaxation: its time derivative is Bs·Ns·Ms/2 times the remaining excess strain. -/
theorem exponential_relaxation_satisfies_rate_equation (t As Bs Ns Ms : ℝ) (ht : 0 < t) (hAs : 0 < As) (hBs : 0 < Bs) (hNs : 0 < Ns)
    (hMs : 0 < Ms) :
    deriv (fun t ↦ As * (1 - exp ((-t) * Ns * Ms * Bs / 2))) t = Bs / 2 * Ns * Ms * (As - As * (1 - exp ((-t) * Ns * Ms * Bs / 2))) := by
  have hder : HasDerivAt (fun t ↦ As * (1 - exp ((-t) * Ns * Ms * Bs / 2))) _ t :=
    ((((((hasDerivAt_id' _).fun_neg.mul_const Ns).mul_const Ms).mul_const Bs).div_const 2).exp.const_sub 1).const_mul As
  rw [hder.deriv]
  ring

/-- With blocking, the mobile arm density Ns − Qs·ρ²/4, taken at the total misfit length per unit area ρ = 2·As·w/Bs, equals Ns·(1 − κ·w²) with κ = Qs·As²/(Ns·Bs²). -/
theorem mobile_arm_density_in_terms_of_relieved_fraction (w As Bs Ns Qs : ℝ) (hw : 0 < w) (hAs : 0 < As) (hBs : 0 < Bs) (hNs : 0 < Ns)
    (hQs : 0 < Qs) :
    Ns - Qs * (2 * As * w / Bs) ^ 2 / 4 = Ns * (1 - Qs * As ^ 2 / (Ns * Bs ^ 2) * w ^ 2) := by
  field_simp
  ring

end StrainRelaxationByGlidingThreadingArms
